import Mathlib

/-!
# Reflection amplitudes and emissivity of oxidized silicon

A flat, lossless oxide film of refractive index n1 lies between a gas of index 1 and opaque silicon of index ns. Light passes at normal incidence, and the absorption index of the silicon is set to zero at the interface. Both n1 and ns are positive. r01 = (1 − n1)/(1 + n1) is the Fresnel reflection amplitude for a wave going from the gas onto the oxide, and r12 = (n1 − ns)/(n1 + ns) is the one for a wave going from the oxide onto the silicon. With δ the phase gained in one pass through the oxide, the emissivity is 4ns / ((1 + ns)² cos²δ + (n1 + ns/n1)² sin²δ). The theorems are algebraic identities used in deriving the range of this emissivity.
-/

open Real

namespace ReflectionAmplitudesAndEmissivityOfOxidized

/-- The product of the amplitudes for crossing the gas–oxide interface inwards, 2/(1 + n1), and outwards, 2n1/(1 + n1), equals 1 − r01². -/
theorem transmission_product_eq_one_sub_reflection_sq (n1 r01 : ℝ) (hn1 : 0 < n1) (er01 : r01 = (1 - n1) / (1 + n1)) :
    2 / (1 + n1) * (2 * n1 / (1 + n1)) = 1 - r01 ^ 2 := by
  subst er01
  field_simp
  ring

/-- One plus the product of the two reflection amplitudes, 1 + r01·r12, is expressed through the refractive indices of oxide and silicon. -/
theorem one_add_reflection_product_in_indices (n1 ns r01 r12 : ℝ) (hn1 : 0 < n1) (hns : 0 < ns) (er01 : r01 = (1 - n1) / (1 + n1))
    (er12 : r12 = (n1 - ns) / (n1 + ns)) :
    1 + r01 * r12 = 2 * n1 * (1 + ns) / ((1 + n1) * (n1 + ns)) := by
  subst er12 er01
  field_simp
  ring

/-- One minus the product of the two reflection amplitudes, 1 − r01·r12, is expressed through the refractive indices of oxide and silicon. -/
theorem one_sub_reflection_product_in_indices (n1 ns r01 r12 : ℝ) (hn1 : 0 < n1) (hns : 0 < ns) (er01 : r01 = (1 - n1) / (1 + n1))
    (er12 : r12 = (n1 - ns) / (n1 + ns)) :
    1 - r01 * r12 = 2 * (n1 ^ 2 + ns) / ((1 + n1) * (n1 + ns)) := by
  subst er12 er01
  field_simp
  ring

/-- In the denominator of the emissivity, the squares of 1 + ns and n1 + ns/n1 multiply cos²δ and sin²δ. The first of these two quantities minus the second equals (n1 − 1)(ns − n1)/n1. -/
theorem emissivity_denominator_root_difference (n1 ns : ℝ) (hn1 : 0 < n1) (hns : 0 < ns) :
    1 + ns - n1 - ns / n1 = (n1 - 1) * (ns - n1) / n1 := by
  field_simp
  ring

end ReflectionAmplitudesAndEmissivityOfOxidized
